import Mathlib

/-!
# Overlap of exclusion spheres in the depletion attraction between abrasive particles

Two equal hard spherical abrasive particles of radius a are held in a solution of free polymer coils. The coils do not adsorb and do not interact with one another, and each acts on a particle as a hard sphere of radius Rc. A coil centre therefore cannot enter the exclusion sphere of radius D = a + Rc around each particle centre. The distance between the particle centres is r, and the gap between the particle surfaces is g = r − 2a. For 2a ≤ r < 2D the two exclusion spheres overlap in a lens of volume 4πD³/3 − πD²r + πr³/12. This overlap gives the coils more room and so causes the depletion attraction.
-/

open Real

namespace OverlapOfExclusionSpheresInThe

/-- At centre distance 2a + g, the lens formula for the overlap volume of the exclusion spheres equals π(2Rc − g)²(6a + 4Rc + g)/12. -/
theorem overlap_volume_in_terms_of_surface_gap (a Rc g : ℝ) (ha : 0 < a) (hRc : 0 < Rc) (hg : 0 < g) :
    4 * π * (a + Rc) ^ 3 / 3 - π * (a + Rc) ^ 2 * (2 * a + g) + π * (2 * a + g) ^ 3 / 12 = π * (2 * Rc - g) ^ 2 * (6 * a + 4 * Rc + g) / 12 := by
  ring

/-- When the particles touch, at centre distance 2a, the lens formula gives the overlap volume 2πa·Rc² + 4πRc³/3. -/
theorem overlap_volume_at_contact (a Rc : ℝ) (ha : 0 < a) (hRc : 0 < Rc) :
    4 * π * (a + Rc) ^ 3 / 3 - π * (a + Rc) ^ 2 * (2 * a) + π * (2 * a) ^ 3 / 12 = 2 * π * a * Rc ^ 2 + 4 * π * Rc ^ 3 / 3 := by
  ring

/-- The derivative of the lens formula for the overlap volume with respect to the centre distance r, at fixed D, is −π(D² − r²/4). -/
theorem deriv_overlap_volume_wrt_centre_distance (D r : ℝ) (hD : 0 < D) (hr : 0 < r) :
    deriv (fun r ↦ 4 * π * D ^ 3 / 3 - π * D ^ 2 * r + π * r ^ 3 / 12) r = (-π) * (D ^ 2 - r ^ 2 / 4) := by
  have hder : HasDerivAt (fun r ↦ 4 * π * D ^ 3 / 3 - π * D ^ 2 * r + π * r ^ 3 / 12) _ r :=
    (((hasDerivAt_id' _).const_mul (π * D ^ 2)).const_sub (4 * π * D ^ 3 / 3)).fun_add ((((hasDerivAt_id' _).fun_pow 3).const_mul π).div_const 12)
  rw [hder.deriv]
  ring

end OverlapOfExclusionSpheresInThe
